import Mathlib

/-!
# Gauge origin and the perpendicular proton shielding in a model of H₂

In atomic units, two protons lie at z = ±ss, with the shielded proton K at +ss. Two noninteracting electrons pair in the lowest orbital φ of the well [us²(x² + y²) + ws²z²]/2, where x, y, z are electron coordinates and us, ws are the transverse and axial frequencies. The gauge origin lies on the axis at z = ts, and ks = (ws − us)/(ws + us).

The first-order response of φ to a magnetic field along x is proportional to gφ, with g = y(ks·z + ts). Let Q = y ∂/∂z − (z − ss) ∂/∂y. The diamagnetic and paramagnetic parts of the shielding σ_xx are α²⟨[y² + (z − ss)(z − ts)]/r_K³⟩ and −α²⟨Qg/r_K³⟩. Here α is the fine-structure constant, r_K the distance from K, and ⟨…⟩ the average over φ². The theorems take y, z, us, ws, ss positive.
-/

open Real

namespace GaugeOriginAndThePerpendicularProton

/-- The operator Q, which generates rotations about the x direction through proton K, acts on the response factor g to give Qg = ks·y² − (z − ss)(ks·z + ts). -/
theorem rotation_operator_on_response_factor (y z us ws ss ts ks : ℝ) (hy : 0 < y) (hz : 0 < z) (hus : 0 < us) (hws : 0 < ws)
    (hss : 0 < ss) (eks : ks = (ws - us) / (ws + us)) :
    y * deriv (fun z ↦ y * ((ws - us) / (ws + us) * z + ts)) z - (z - ss) * deriv (fun y ↦ y * ((ws - us) / (ws + us) * z + ts)) y = ks * y ^ 2 - (z - ss) * (ks * z + ts) := by
  subst eks
  have hder1 : HasDerivAt (fun z ↦ y * ((ws - us) / (ws + us) * z + ts)) _ z :=
    (((hasDerivAt_id' _).const_mul ((ws - us) / (ws + us))).add_const ts).const_mul y
  have hder2 : HasDerivAt (fun y ↦ y * ((ws - us) / (ws + us) * z + ts)) _ y :=
    (hasDerivAt_id' _).mul_const ((ws - us) / (ws + us) * z + ts)
  rw [hder1.deriv, hder2.deriv]
  ring

/-- The diamagnetic numerator y² + (z − ss)(z − ts) and the paramagnetic numerator −Qg in the integrand of σ_xx add up to (1 − ks)y² + (1 + ks)z(z − ss). This sum does not contain the position ts of the gauge origin on the axis. -/
theorem total_shielding_numerator_independent_of_gauge_origin (y z us ws ss ts ks : ℝ) (hy : 0 < y) (hz : 0 < z) (hus : 0 < us) (hws : 0 < ws)
    (hss : 0 < ss) (eks : ks = (ws - us) / (ws + us)) :
    y * (y - deriv (fun z ↦ y * ((ws - us) / (ws + us) * z + ts)) z) - (z - ss) * ((-(z - ts)) - deriv (fun y ↦ y * ((ws - us) / (ws + us) * z + ts)) y) = (1 - ks) * y ^ 2 + (1 + ks) * z * (z - ss) := by
  subst eks
  have hder1 : HasDerivAt (fun z ↦ y * ((ws - us) / (ws + us) * z + ts)) _ z :=
    (((hasDerivAt_id' _).const_mul ((ws - us) / (ws + us))).add_const ts).const_mul y
  have hder2 : HasDerivAt (fun y ↦ y * ((ws - us) / (ws + us) * z + ts)) _ y :=
    (hasDerivAt_id' _).mul_const ((ws - us) / (ws + us) * z + ts)
  rw [hder1.deriv, hder2.deriv]
  ring

end GaugeOriginAndThePerpendicularProton
